import Mathlib

/-!
# Occupation and Kohn–Sham potential step of a single-level quantum dot

A quantum dot has one spin-degenerate level of energy v, and two electrons on it repel each other with the charging energy U > 0. The dot is weakly coupled to a reservoir of temperature T > 0 and chemical potential μ and is described by the grand canonical ensemble. Here g = exp(−U/k_BT) and y = exp(−(v − μ)/k_BT).

The Kohn–Sham system is the same level without interaction, at the same T and μ. Its energy v_s is chosen so that it has the same mean occupation n as the dot, and ys = exp(−(v_s − μ)/k_BT). The difference v_s − v is the Hartree-exchange-correlation potential. The width of its step is the interval of n, centred at n = 1, over which it rises from U/4 to 3U/4. In the width, q = exp(−U/(4k_BT)).
-/

open Real

namespace OccupationAndKohnShamPotentialStep

/-- For the partition function 1 + 2y + gy², y times the derivative of its logarithm with respect to y equals the mean occupation of the interacting level, (2y + 2gy²)/(1 + 2y + gy²). -/
theorem mean_occupation_from_log_partition_function (g y : ℝ) (hg : 0 < g) (hy : 0 < y) :
    y * deriv (fun y ↦ log (1 + 2 * y + g * y ^ 2)) y = (2 * y + 2 * g * y ^ 2) / (1 + 2 * y + g * y ^ 2) := by
  have hder : HasDerivAt (fun y ↦ log (1 + 2 * y + g * y ^ 2)) _ y :=
    ((((hasDerivAt_id' _).const_mul 2).const_add 1).fun_add (((hasDerivAt_id' _).fun_pow 2).const_mul g)).log (by positivity)
  rw [hder.deriv]
  ring

/-- If ys = n/(2 − n), the occupation 2ys/(1 + ys) of the noninteracting level equals n. -/
theorem kohn_sham_factor_reproduces_occupation (n ys : ℝ) (hn : 0 < n) (hne : 2 - n ≠ 0) (hne1 : 1 + ys ≠ 0) (eys : ys = n / (2 - n)) :
    2 * ys / (1 + ys) = n := by
  subst eys
  field_simp
  ring

/-- Twice the distance (1 − q²)/(2/q − 1 − q²) between n = 1 and the occupation where the potential is U/4 equals 2q(1 + q)/(2 + q + q²), the width of the step. -/
theorem step_width_closed_form (q : ℝ) (hq : 0 < q) (hne : 2 / q - 1 - q ^ 2 ≠ 0) :
    2 * (1 - q ^ 2) / (2 / q - 1 - q ^ 2) = 2 * q * (1 + q) / (2 + q + q ^ 2) := by
  grind

end OccupationAndKohnShamPotentialStep
